import Mathlib

/-!
# Plated vias: wall terms and metal cross-section

A layer carries plated vias, each a straight metal barrel of outer diameter D, plating thickness t and inner diameter Di = D − 2t. The metal cross-section of a barrel is π t (D − t).

Heat flows steadily through the layer, without sources and according to Fourier's law. Let w be the difference of two temperature fields that solve this problem with the same face temperatures. At a point of a barrel wall, w1 and w2 are the values of w on side 1 and side 2, both taken as positive here. Rw > 0 is the thermal resistance of the wall for unit area, so the normal heat flux belonging to w, from side 1 to side 2, is qₙ = (w1 − w2)/Rw. In the integral of w k ∂w/∂n over the region boundaries, with conductivity k and outward normal n, the two sides contribute −w1 qₙ and w2 qₙ per unit wall area.
-/

open Real

namespace PlatedViasWallTermsAndMetal

/-- The contributions −w1 qₙ and w2 qₙ from the two sides of the wall add up to minus the square of the jump w1 − w2, divided by the wall resistance Rw. -/
theorem wall_terms_sum_eq_neg_sq_jump_div_resistance (w1 w2 Rw : ℝ) (hw1 : 0 < w1) (hw2 : 0 < w2) (hRw : 0 < Rw) :
    (-w1) * (w1 - w2) / Rw + w2 * (w1 - w2) / Rw = (-(w1 - w2) ^ 2) / Rw := by
  ring

/-- For a plating thickness of D/2, the metal cross-section π t (D − t) equals π D²/4, the area of a completely filled via. -/
theorem metal_area_at_half_diameter_eq_full_disc (D : ℝ) (hD : 0 < D) :
    π * (D / 2) * (D - D / 2) = π * D ^ 2 / 4 := by
  ring

/-- With the outer diameter written as Di + 2t, the metal cross-section of the barrel becomes π t (Di + t). -/
theorem metal_area_in_terms_of_inner_diameter (t Di : ℝ) (ht : 0 < t) (hDi : 0 < Di) :
    π * t * (Di + 2 * t - t) = π * t * (Di + t) := by
  ring

end PlatedViasWallTermsAndMetal
